import Mathlib

/-!
# Elastic constants and the Stroh quartic of a cubic crystal

A uniform cubic crystal is in static equilibrium under plane strain, without body force, in the plane normal to [001]. Linear elasticity holds, and x and y lie along the other two cube axes. Displacements of the form a f(x + py), with a constant vector a and a constant p that may be complex, lead to the Stroh quartic p⁴ + 2kp² + 1 = 0.

The symbols c11, c12 and c44 are the elastic constants of the crystal in Voigt notation, with engineering shear strain; all three are taken as positive. The symbol k is half the coefficient of p² in the quartic, k = (c11² − c12² − 2·c12·c44)/(2·c11·c44).
-/

open Real

namespace ElasticConstantsAndTheStrohQuartic

/-- For the Stroh quartic of the cubic crystal, k − 1 equals the product of c11 + c12 and c11 − c12 − 2·c44, divided by 2·c11·c44. -/
theorem k_sub_one_factorised (c11 c12 c44 k : ℝ) (hc11 : 0 < c11) (hc12 : 0 < c12) (hc44 : 0 < c44)
    (ek : k = (c11 ^ 2 - c12 ^ 2 - 2 * c12 * c44) / (2 * c11 * c44)) :
    k - 1 = (c11 + c12) * (c11 - c12 - 2 * c44) / (2 * c11 * c44) := by
  subst ek
  field_simp
  ring

/-- For the Stroh quartic of the cubic crystal, k + 1 equals the product of c11 − c12 and c11 + c12 + 2·c44, divided by 2·c11·c44. -/
theorem k_add_one_factorised (c11 c12 c44 k : ℝ) (hc11 : 0 < c11) (hc12 : 0 < c12) (hc44 : 0 < c44)
    (ek : k = (c11 ^ 2 - c12 ^ 2 - 2 * c12 * c44) / (2 * c11 * c44)) :
    k + 1 = (c11 - c12) * (c11 + c12 + 2 * c44) / (2 * c11 * c44) := by
  subst ek
  field_simp
  ring

end ElasticConstantsAndTheStrohQuartic
